import Mathlib

/-!
# Resistance of a unipolar drift layer with incomplete ionisation and compensation

A uniformly doped, one-dimensional n-type drift layer (permittivity ep, doping-independent electron mobility mob) blocks voltage Vs. It is just depleted across its width W, with a triangular field peaking at the critical field Ef; qq is the elementary charge and N the net doping.

In the neutral, ohmic on-state, electrons of density n obey Boltzmann statistics. Resistance times area is W/(qq·mob·n), which is r = N/n times its full-ionisation value.

For one donor level (depth Eₐ, degeneracy g), conduction-band effective density of states N_C, temperature T and singly charged acceptors of density N_A, define n₁ = (N_C/g)·exp(−Eₐ/kT), xx = N/n₁ and a = N_A/n₁. Neutrality gives r²−(1+a)r−xx = 0. Without acceptors, r equals zz = (1+√(1+4xx))/2, so xx = zz(zz−1). The relative excess resistance due to acceptors at fixed N is dd = r/zz−1.
-/

open Real

namespace ResistanceOfAUnipolarDriftLayer

/-- For net doping N = ep·Ef²/(2·qq·Vs) and width W = 2·Vs/Ef, the peak field qq·N·W/ep equals the critical field Ef. -/
theorem doping_and_width_give_critical_field (Ef qq ep Vs : ℝ) (hEf : 0 < Ef) (hqq : 0 < qq) (hep : 0 < ep) (hVs : 0 < Vs) :
    qq * (ep * Ef ^ 2 / (2 * qq * Vs)) * (2 * Vs / Ef) / ep = Ef := by
  field_simp

/-- For N = ep·Ef²/(2·qq·Vs) and W = 2·Vs/Ef, the specific on-resistance at full ionisation, W/(qq·mob·N), equals 4·Vs²/(ep·mob·Ef³). -/
theorem specific_on_resistance_at_full_ionisation (Ef qq ep Vs mob : ℝ) (hEf : 0 < Ef) (hqq : 0 < qq) (hep : 0 < ep) (hVs : 0 < Vs)
    (hmob : 0 < mob) :
    2 * Vs / Ef / (qq * mob * ep * Ef ^ 2 / (2 * qq * Vs)) = 4 * Vs ^ 2 / (ep * mob * Ef ^ 3) := by
  field_simp
  ring

/-- Without acceptors, the electron density in units of n₁, which is xx divided by the resistance factor (1+√(1+4xx))/2, equals (√(1+4xx)−1)/2. -/
theorem uncompensated_electron_density_over_n1 (xx : ℝ) (hxx : 0 < xx) :
    xx / ((1 + √(1 + 4 * xx)) / 2) = (√(1 + 4 * xx) - 1) / 2 := by
  grind

/-- For a relative excess resistance dd > 0, inserting r = (1+dd)·zz and xx = zz(zz−1) into the scaled acceptor density a = r−1−xx/r gives dd·(zz+(zz−1)/(1+dd)). -/
theorem acceptor_density_for_given_excess_resistance (dd zz : ℝ) (hdd : 0 < dd) (hzz : 0 < zz) :
    (1 + dd) * zz - 1 - zz * (zz - 1) / ((1 + dd) * zz) = dd * (zz + (zz - 1) / (1 + dd)) := by
  field_simp
  ring

end ResistanceOfAUnipolarDriftLayer
